import Mathlib

/-!
# Residual step of a dried adhesive film over etched mesas

A rigid silicon wafer with etched mesas of height ds is coated with a resist of solids and solvent. When flow stops, the solids volume fraction has the uniform value ph and the wet surface is level at height Hs above the etched floor. The film then shrinks vertically, without lateral transport. Volumes add and no pores remain, so each column dries to ph times its wet thickness.

The residual step is the height of the dry surface over a mesa minus its height over the floor. If the wet film covers the mesas (Hs ≥ ds), these heights are ds + ph·(Hs − ds) and ph·Hs. If the mesa tops are bare (Hs ≤ ds), the step is ds − ph·Hs = ds·(1 − ph) + ph·(ds − Hs). The theorems differentiate these expressions for the step, with ds, Hs and ph positive.
-/

open Real

namespace ResidualStepOfADriedAdhesive

/-- The expression for the residual step over covered mesas has derivative −ds with respect to the solids fraction ph, at fixed mesa height and wet level. -/
theorem covered_step_deriv_solids_fraction (ds Hs ph : ℝ) (hds : 0 < ds) (hHs : 0 < Hs) (hph : 0 < ph) :
    deriv (fun ph ↦ ds + ph * (Hs - ds) - ph * Hs) ph = -ds := by
  have hder : HasDerivAt (fun ph ↦ ds + ph * (Hs - ds) - ph * Hs) _ ph :=
    (((hasDerivAt_id' _).mul_const (Hs - ds)).const_add ds).fun_sub ((hasDerivAt_id' _).mul_const Hs)
  rw [hder.deriv]
  ring

/-- The expression for the residual step over covered mesas has derivative 1 − ph with respect to the mesa height ds, at fixed solids fraction and wet level. -/
theorem covered_step_deriv_mesa_height (ds Hs ph : ℝ) (hds : 0 < ds) (hHs : 0 < Hs) (hph : 0 < ph) :
    deriv (fun ds ↦ ds + ph * (Hs - ds) - ph * Hs) ds = 1 - ph := by
  have hder : HasDerivAt (fun ds ↦ ds + ph * (Hs - ds) - ph * Hs) _ ds :=
    ((hasDerivAt_id' _).fun_add (((hasDerivAt_id' _).const_sub Hs).const_mul ph)).sub_const (ph * Hs)
  rw [hder.deriv]
  ring

/-- The expression for the residual step with bare mesa tops has derivative −ph with respect to the wet level Hs, at fixed mesa height and solids fraction. -/
theorem bare_step_deriv_wet_level (ds Hs ph : ℝ) (hds : 0 < ds) (hHs : 0 < Hs) (hph : 0 < ph) :
    deriv (fun Hs ↦ ds * (1 - ph) + ph * (ds - Hs)) Hs = -ph := by
  have hder : HasDerivAt (fun Hs ↦ ds * (1 - ph) + ph * (ds - Hs)) _ Hs :=
    (((hasDerivAt_id' _).const_sub ds).const_mul ph).const_add (ds * (1 - ph))
  rw [hder.deriv]
  ring

end ResidualStepOfADriedAdhesive
